# For a bounded sphere-local operator, the PAW incompleteness error is at most 2‖A‖ ‖P(ψ̃ − ψ̃₁)‖ ‖ψ₁ − ψ̃₁‖

When the partial-wave expansion in a PAW calculation is truncated, the usual three-term formula in general no longer gives the expectation value of the reconstructed all-electron state. Cross terms are lost, and the formula itself does not show how large they are. With ψ̃ the smooth state, ψ₁ the on-site all-electron expansion and ψ̃₁ the on-site smooth expansion, the state is

ψ = ψ̃ + ψ₁ − ψ̃₁,

and what gets evaluated for an operator A is

⟨ψ̃, Aψ̃⟩ + ⟨ψ₁, Aψ₁⟩ − ⟨ψ̃₁, Aψ̃₁⟩.

I believe that for a bounded self-adjoint A that does not couple the augmentation sphere to its exterior, the difference from ⟨ψ, Aψ⟩ is at most 2‖A‖ ‖P(ψ̃ − ψ̃₁)‖ ‖ψ₁ − ψ̃₁‖, where P projects onto the sphere. Can this be made rigorous, with a proof that a machine has checked?

## The error consists of two cross terms inside the sphere

Yes, and the bound does not need A to be self-adjoint. Introduce two differences:

r = ψ̃ − ψ̃₁, the part of the smooth state that its on-site expansion misses,

d = ψ₁ − ψ̃₁, the on-site correction.

Then ψ = ψ̃ + d and ψ₁ = ψ̃₁ + d. Expanding the exact expectation value gives

⟨ψ, Aψ⟩ = ⟨ψ̃, Aψ̃⟩ + ⟨ψ̃, Ad⟩ + ⟨d, Aψ̃⟩ + ⟨d, Ad⟩,

and the on-site terms give

⟨ψ₁, Aψ₁⟩ − ⟨ψ̃₁, Aψ̃₁⟩ = ⟨ψ̃₁, Ad⟩ + ⟨d, Aψ̃₁⟩ + ⟨d, Ad⟩.

Let E be the exact value minus the three-term value. The terms ⟨ψ̃, Aψ̃⟩ and ⟨d, Ad⟩ cancel, which leaves

E = ⟨r, Ad⟩ + ⟨d, Ar⟩.

This holds for every bounded A. Now use the sphere. The all-electron and smooth partial waves coincide outside it, so d lies inside and Pd = d. Since A commutes with P, and P is symmetric,

⟨r, Ad⟩ = ⟨r, APd⟩ = ⟨r, PAd⟩ = ⟨Pr, Ad⟩,

⟨d, Ar⟩ = ⟨Pd, Ar⟩ = ⟨d, PAr⟩ = ⟨d, APr⟩.

By Cauchy–Schwarz and ‖Ax‖ ≤ ‖A‖ ‖x‖, each term has modulus at most ‖A‖ ‖Pr‖ ‖d‖. Adding the two gives

|E| ≤ 2‖A‖ ‖Pr‖ ‖d‖.

If A is also self-adjoint, the second term is ⟨d, APr⟩ = ⟨Ad, Pr⟩, the complex conjugate of ⟨Pr, Ad⟩. The error is then real:

E = 2 Re⟨Pr, Ad⟩.

If the smooth expansion is complete inside the sphere, Pψ̃ = Pψ̃₁, then Pr = 0 and the three-term value is exact.

## Equality for the identity, failure for hopping

The factor 2 is attained. Take A = 1 and r = d with d in the sphere. Then E = 2‖d‖², which equals the bound. This error does not depend on ψ̃₁. With ψ̃₁ = 0 and d ≠ 0 the state is ψ = 2d. After division by ‖ψ‖² = 4‖d‖², the exact value is 1 and the three-term value is 1/2. This last choice is one of abstract vectors, not a state from a PAW calculation: there both on-site expansions share their coefficients and the smooth partial waves are linearly independent, so ψ̃₁ = 0 would give d = 0.

A simple operator that satisfies the locality condition is a potential with the constant value a in the sphere and b outside,

A = aP + b(1 − P).

Because P² = P, both AP and PA equal aP. On a state x in the sphere, Ax = ax.

An operator that couples the sphere to the exterior behaves differently. Let u satisfy Pu = 0, let d lie in the sphere, and take the hopping operator

A = |u⟩⟨d| + |d⟩⟨u|.

The two states are orthogonal, since ⟨d, u⟩ = ⟨Pd, u⟩ = ⟨d, Pu⟩ = 0. Hence Ad = ‖d‖² u and Au = ‖u‖² d. With r = u,

E = ⟨u, Ad⟩ + ⟨d, Au⟩ = 2‖u‖² ‖d‖².

Here Pr = 0, so the expansion is complete inside the sphere, yet the error is nonzero whenever u and d are. For unit vectors and ψ̃₁ = 0, again a choice of abstract vectors, the state is u + d, with squared norm 2. Its normalised expectation value is 1, while the three-term expression gives 0. The bound therefore fails without the locality condition.

## The Lean file

The file writes `t`, `p`, `q` for ψ̃, ψ₁, ψ̃₁. Thus r is `t - q` and the on-site correction d is `p - q`.

```lean
import Mathlib

open scoped InnerProductSpace ComplexConjugate

namespace PAWIncompleteness

noncomputable section

variable {H : Type*} [NormedAddCommGroup H] [InnerProductSpace ℂ H]

/-- The expectation value `⟨x, A x⟩` of a bounded operator, without normalisation. -/
def expect (A : H →L[ℂ] H) (x : H) : ℂ := ⟪x, A x⟫_ℂ

/-- The all-electron state built from the smooth state `t`, the on-site all-electron
part `p` and the on-site smooth part `q`. -/
def pawState (t p q : H) : H := t + p - q

/-- The three-term PAW expression for an expectation value. -/
def threeTerm (A : H →L[ℂ] H) (t p q : H) : ℂ :=
  expect A t + expect A p - expect A q

/-- The incompleteness error: the exact expectation value minus the three-term one. -/
def pawError (A : H →L[ℂ] H) (t p q : H) : ℂ :=
  expect A (pawState t p q) - threeTerm A t p q

/-- An operator is local to the sphere subspace `K` if it commutes with the orthogonal
projection onto `K`. -/
def IsSphereLocal (K : Submodule ℂ H) [K.HasOrthogonalProjection] (A : H →L[ℂ] H) : Prop :=
  ∀ x, A (K.starProjection x) = K.starProjection (A x)

/-- An operator that acts as the constant `a` in the sphere and as `b` outside it. -/
def stepPotential (K : Submodule ℂ H) [K.HasOrthogonalProjection] (a b : ℂ) : H →L[ℂ] H :=
  a • K.starProjection + b • (ContinuousLinearMap.id ℂ H - K.starProjection)

/-- The hopping operator `|u⟩⟨d| + |d⟩⟨u|` between two states. -/
def hopping (u d : H) : H →L[ℂ] H :=
  (innerSL ℂ d).smulRight u + (innerSL ℂ u).smulRight d

private lemma inner_self_real (x : H) : ⟪x, x⟫_ℂ = ((‖x‖ ^ 2 : ℝ) : ℂ) := by
  rw [inner_self_eq_norm_sq_to_K]
  simp

/-- For any bounded operator the error consists of the two cross terms between
`t - q` and `p - q`. -/
theorem pawError_eq (A : H →L[ℂ] H) (t p q : H) :
    pawError A t p q = ⟪t - q, A (p - q)⟫_ℂ + ⟪p - q, A (t - q)⟫_ℂ := by
  simp only [pawError, threeTerm, expect, pawState, map_add, map_sub,
    inner_add_left, inner_add_right, inner_sub_left, inner_sub_right]
  ring

/-- For a sphere-local operator and `p - q` in the sphere subspace, only the part of `t - q` inside
the sphere contributes to the error. -/
theorem pawError_eq_sphere (K : Submodule ℂ H) [K.HasOrthogonalProjection]
    (A : H →L[ℂ] H) (hA : IsSphereLocal K A) (t p q : H) (hpq : p - q ∈ K) :
    pawError A t p q = ⟪K.starProjection (t - q), A (p - q)⟫_ℂ
      + ⟪p - q, A (K.starProjection (t - q))⟫_ℂ := by
  have hd : K.starProjection (p - q) = p - q :=
    Submodule.starProjection_eq_self_iff.mpr hpq
  -- move the projection across the inner product, then through `A`
  have h1 : ⟪K.starProjection (t - q), A (p - q)⟫_ℂ = ⟪t - q, A (p - q)⟫_ℂ := by
    rw [Submodule.inner_starProjection_left_eq_right, ← hA (p - q), hd]
  have h2 : ⟪p - q, A (K.starProjection (t - q))⟫_ℂ = ⟪p - q, A (t - q)⟫_ℂ := by
    rw [hA (t - q), ← Submodule.inner_starProjection_left_eq_right, hd]
  rw [pawError_eq, h1, h2]

/-- Incompleteness bound: for a sphere-local operator and `p - q` in the sphere subspace, the error
of the three-term expectation value is at most `2 ‖A‖ ‖P (t - q)‖ ‖p - q‖`, with `P` the projection
onto the sphere. -/
theorem norm_pawError_le (K : Submodule ℂ H) [K.HasOrthogonalProjection]
    (A : H →L[ℂ] H) (hA : IsSphereLocal K A) (t p q : H) (hpq : p - q ∈ K) :
    ‖expect A (pawState t p q) - (expect A t + expect A p - expect A q)‖
      ≤ 2 * ‖A‖ * ‖K.starProjection (t - q)‖ * ‖p - q‖ := by
  change ‖pawError A t p q‖ ≤ _
  rw [pawError_eq_sphere K A hA t p q hpq]
  -- Cauchy-Schwarz and the operator norm, for any pair of vectors
  have key : ∀ x y : H, ‖⟪x, A y⟫_ℂ‖ ≤ ‖x‖ * (‖A‖ * ‖y‖) := fun x y =>
    (norm_inner_le_norm x (A y)).trans
      (mul_le_mul_of_nonneg_left (A.le_opNorm y) (norm_nonneg x))
  refine (norm_add_le _ _).trans ((add_le_add (key _ _) (key _ _)).trans (le_of_eq ?_))
  ring

/-- For a self-adjoint sphere-local operator and `p - q` in the sphere subspace, the error is real,
and equals twice the real part of a single matrix element. -/
theorem pawError_eq_two_re (K : Submodule ℂ H) [K.HasOrthogonalProjection]
    (A : H →L[ℂ] H) (hA : IsSphereLocal K A) (hsym : ∀ x y, ⟪A x, y⟫_ℂ = ⟪x, A y⟫_ℂ)
    (t p q : H) (hpq : p - q ∈ K) :
    pawError A t p q =
      ((2 * (⟪K.starProjection (t - q), A (p - q)⟫_ℂ).re : ℝ) : ℂ) := by
  have h : ⟪p - q, A (K.starProjection (t - q))⟫_ℂ
      = conj ⟪K.starProjection (t - q), A (p - q)⟫_ℂ := by
    rw [inner_conj_symm, hsym]
  rw [pawError_eq_sphere K A hA t p q hpq, h]
  exact Complex.add_conj _

/-- If `p - q` lies in the sphere subspace, and the smooth state and its on-site expansion agree
inside the sphere, the three-term expression is exact for every sphere-local operator. -/
theorem expect_eq_threeTerm (K : Submodule ℂ H) [K.HasOrthogonalProjection]
    (A : H →L[ℂ] H) (hA : IsSphereLocal K A) (t p q : H) (hpq : p - q ∈ K)
    (hc : K.starProjection t = K.starProjection q) :
    expect A (pawState t p q) = threeTerm A t p q := by
  have h0 : K.starProjection (t - q) = 0 := by rw [map_sub, hc, sub_self]
  have h := pawError_eq_sphere K A hA t p q hpq
  rw [h0, map_zero, inner_zero_left, inner_zero_right, add_zero] at h
  exact sub_eq_zero.mp h

/-- The bound is attained by the identity operator when `t - q` and `p - q` are the
same vector `d` of the sphere subspace. -/
theorem norm_pawError_sharp [Nontrivial H] (K : Submodule ℂ H)
    [K.HasOrthogonalProjection] (q d : H) (hd : d ∈ K) :
    ‖pawError (ContinuousLinearMap.id ℂ H) (q + d) (q + d) q‖
      = 2 * ‖ContinuousLinearMap.id ℂ H‖ * ‖K.starProjection (q + d - q)‖
        * ‖q + d - q‖ := by
  have hP : K.starProjection d = d := Submodule.starProjection_eq_self_iff.mpr hd
  have h2 : ‖(2 : ℂ)‖ = 2 := by norm_num
  rw [pawError_eq, add_sub_cancel_left, hP, ContinuousLinearMap.norm_id,
    ContinuousLinearMap.id_apply, inner_self_real, ← two_mul, norm_mul, h2,
    Complex.norm_real, Real.norm_of_nonneg (sq_nonneg _)]
  ring

/-- The step potential is sphere-local, and it multiplies every state of the sphere
subspace by `a`. -/
theorem stepPotential_witness (K : Submodule ℂ H) [K.HasOrthogonalProjection] (a b : ℂ) :
    IsSphereLocal K (stepPotential K a b) ∧ ∀ x ∈ K, stepPotential K a b x = a • x := by
  have happ : ∀ x, stepPotential K a b x
      = a • K.starProjection x + b • (x - K.starProjection x) := fun _ => rfl
  have hK : ∀ x ∈ K, K.starProjection x = x := fun x hx =>
    Submodule.starProjection_eq_self_iff.mpr hx
  have hPP : ∀ x, K.starProjection (K.starProjection x) = K.starProjection x := fun x =>
    hK _ (K.starProjection_apply_mem x)
  constructor
  · intro x
    rw [happ, happ, map_add, map_smul, map_smul, map_sub, hPP]
  · intro x hx
    rw [happ, hK x hx, sub_self, smul_zero, add_zero]

/-- Hopping between a sphere state `d` and a state `u` with no part in the sphere gives
the error `2 ‖u‖² ‖d‖²`, although `t - q = u` vanishes inside the sphere. -/
theorem pawError_hopping (K : Submodule ℂ H) [K.HasOrthogonalProjection]
    (q u d : H) (hu : K.starProjection u = 0) (hd : d ∈ K) :
    pawError (hopping u d) (q + u) (q + d) q = ((2 * ‖u‖ ^ 2 * ‖d‖ ^ 2 : ℝ) : ℂ) := by
  have happ : ∀ x, hopping u d x = ⟪d, x⟫_ℂ • u + ⟪u, x⟫_ℂ • d := fun _ => rfl
  -- the two states are orthogonal
  have hdu : ⟪d, u⟫_ℂ = 0 := by
    have h := K.inner_starProjection_left_eq_right d u
    rwa [Submodule.starProjection_eq_self_iff.mpr hd, hu, inner_zero_right] at h
  have hud : ⟪u, d⟫_ℂ = 0 := by rw [← inner_conj_symm, hdu, map_zero]
  rw [pawError_eq, add_sub_cancel_left, add_sub_cancel_left, happ, happ]
  simp only [inner_add_right, inner_smul_right, hdu, hud, inner_self_real]
  push_cast
  ring

end

end PAWIncompleteness
```

```lean
#print axioms PAWIncompleteness.norm_pawError_le
#print axioms PAWIncompleteness.expect_eq_threeTerm
#print axioms PAWIncompleteness.norm_pawError_sharp
#print axioms PAWIncompleteness.pawError_hopping
```

```
'PAWIncompleteness.norm_pawError_le' depends on axioms: [propext, Classical.choice, Quot.sound]
'PAWIncompleteness.expect_eq_threeTerm' depends on axioms: [propext, Classical.choice, Quot.sound]
'PAWIncompleteness.norm_pawError_sharp' depends on axioms: [propext, Classical.choice, Quot.sound]
'PAWIncompleteness.pawError_hopping' depends on axioms: [propext, Classical.choice, Quot.sound]
```

## How the Lean objects correspond to the PAW quantities

The space `H` is a complex inner product space of any dimension. Completeness is not assumed, so every complex Hilbert space is included. The inner product `⟪x, y⟫_ℂ` is linear in its second argument, as in Dirac notation. The type `H →L[ℂ] H` is that of bounded linear operators, and `‖A‖` is the operator norm.

The sphere is represented by a subspace `K` that has an orthogonal projection, `K.starProjection`, which plays the role of P. In the physical case `K` consists of the square-integrable functions that vanish outside the augmentation sphere, and P multiplies a function by 1 inside and 0 outside. The theorems use none of this geometry.

Two hypotheses carry the physics:

- `hpq : p - q ∈ K` states that the on-site correction lives in the sphere. It stands for the matching of the partial waves outside.
- `IsSphereLocal K A` states that A commutes with P, so that A does not connect the sphere with its exterior. A bounded multiplicative potential satisfies this. So does an operator that is nonlocal within the sphere, provided it does not reach across the boundary.

The main theorem, `norm_pawError_le`, says that under these two hypotheses the exact expectation value in `pawState t p q` differs from the three-term value by at most `2 * ‖A‖ * ‖K.starProjection (t - q)‖ * ‖p - q‖`. Self-adjointness enters only in `pawError_eq_two_re`, as the hypothesis `hsym`.

The function `expect` does not normalise. For ψ ≠ 0, dividing the exact and the three-term value by ‖ψ‖² divides the bound by ‖ψ‖² as well.

The vectors `t`, `p` and `q` are otherwise arbitrary elements of `H`. Partial waves used in practice need not be square-integrable over all space. In that case `p` and `q` stand for the parts of the on-site expansions inside the sphere, which leaves `p - q` and the projection of `t - q` onto the sphere unchanged. The projector functions that produce the expansion coefficients are not modelled, and the theorem does not say how fast the error falls as partial waves are added. It treats one site and bounded operators, which excludes the kinetic energy and the bare Coulomb potential in continuous space. On a finite grid the kinetic energy is bounded, but a finite-difference version couples neighbouring points across the sphere boundary and so generally violates the locality hypothesis.

## From the cross terms to the bound in Lean

`pawError_eq` is the expansion into two cross terms. The `simp only` call unfolds the definitions and distributes A and the inner product over sums and differences; `ring` then performs the cancellation.

`pawError_eq_sphere` inserts the projection. The fact `hd` is Pd = d. In `h1`, the projection moves from the left side of the inner product to the right by symmetry, passes through A by `hA`, and is absorbed by d. In `h2`, it passes through A first, then moves to the left side, where d absorbs it. These are the two chains of equalities derived above, read from right to left.

In `norm_pawError_le`, the local statement `key` combines Cauchy–Schwarz (`norm_inner_le_norm`) with the operator-norm inequality (`A.le_opNorm`) for an arbitrary pair of vectors. The triangle inequality `norm_add_le` splits the error, `key` is applied to each term, and `ring` collects the factor 2.

`pawError_eq_two_re` uses `hsym` to identify the second cross term as the conjugate of the first; `Complex.add_conj` turns their sum into twice a real part. `expect_eq_threeTerm` derives P(t − q) = 0 from completeness in the sphere, after which both cross terms vanish.

The remaining theorems treat the examples. `norm_pawError_sharp` reduces both sides to 2‖d‖² by way of `inner_self_real`, which is ⟨x, x⟩ = ‖x‖². It assumes a nontrivial space, where the identity has norm 1. `stepPotential_witness` proves P² = P as `hPP` and uses it to commute the step potential with P. `pawError_hopping` first establishes the orthogonality of u and d, as `hdu` and `hud`, and then evaluates the two cross terms from `pawError_eq`.

## Several atoms

The same argument covers several non-overlapping spheres. Label the atoms by a, with mutually orthogonal projections P_a, on-site smooth expansions ψ̃₁ₐ and corrections dₐ in sphere a, and let A commute with every P_a. The state is ψ̃ + Σₐ dₐ, and the one-centre terms are summed atom by atom. Terms ⟨dₐ, Ad_b⟩ with a ≠ b vanish because Ad_b stays in sphere b. What remains is one pair of cross terms per atom, so

|E| ≤ 2‖A‖ Σₐ ‖P_a(ψ̃ − ψ̃₁ₐ)‖ ‖dₐ‖.

This extension is an argument by hand; the file treats a single sphere.

## The truncated expansion in a calculation

In a PAW code the on-site parts are finite sums over partial waves,

ψ₁ = Σᵢ cᵢ φᵢ,  ψ̃₁ = Σᵢ cᵢ φ̃ᵢ,

where φᵢ and φ̃ᵢ are the all-electron and smooth partial waves and cᵢ is the overlap of the i-th projector function with ψ̃. The three-term value becomes

⟨ψ̃, Aψ̃⟩ + Σᵢⱼ c̄ᵢ cⱼ (⟨φᵢ, Aφⱼ⟩ − ⟨φ̃ᵢ, Aφ̃ⱼ⟩),

with c̄ᵢ the complex conjugate of cᵢ. The first term can be evaluated in plane waves or on a regular grid. For a local potential, the difference in brackets needs integration only inside the sphere, typically on a radial grid.

For A = 1 this expression is the PAW overlap, which is set to 1 when the orbitals are normalised. With a single sphere and a truncated expansion, the norm of the reconstructed state then satisfies

|‖ψ‖² − 1| ≤ 2‖P(ψ̃ − ψ̃₁)‖ ‖ψ₁ − ψ̃₁‖.

Both norms on the right can be computed from the smooth orbital, the projector functions and the partial waves, so the bound can be monitored while the partial-wave set is changed.
